import Mathlib

/-!
# Rocard absorption in a fluid of polar rotors

Uncorrelated spherical polar rotors, with moment of inertia I and large friction ζ, feel a weak macroscopic field of angular frequency ω. Their permittivity ε = ε′ − iε″ follows the Rocard equation (ε − ε∞)/Δ = 1/(1 + iωτ_D − ω²I/(2k_BT)), where Δ = ε_s − ε∞ is the static minus the high-frequency permittivity and τ_D = ζ/(2k_BT) the Debye time.

The symbols are x = ωτ_D, r = 2k_BT·I/ζ², a = Δ/ε∞, e1 = ε′/ε∞, e2 = ε″/ε∞ and Gx = ωε″τ_D/Δ. A1 = 1 − rx² is the real part of the Rocard denominator, and S1 = A1² + x² its squared modulus.

The squared extinction coefficient is the positive root of p(y) = y² + ε′y − ε″²/4. The absorption plateau Δ/(√ε∞·c·τ_D), with c the speed of light, corresponds to the extinction coefficient K = Δ/(2√ε∞·x).
-/

open Real

namespace RocardAbsorptionInAFluidOf

/-- The reduced absorption Gx = x²/S1 of the Rocard equation equals 1/(1 + (1/x − rx)²). -/
theorem rocard_reduced_absorption_eq_resonance_form (x r A1 S1 Gx : ℝ) (hx : 0 < x) (hr : 0 < r) (hne : S1 ≠ 0)
    (hne1 : 1 + (1 / x - r * x) ^ 2 ≠ 0) (eA1 : A1 = 1 - r * x ^ 2)
    (eS1 : S1 = A1 ^ 2 + x ^ 2) (eGx : Gx = x ^ 2 / S1) :
    Gx = 1 / (1 + (1 / x - r * x) ^ 2) := by
  subst eGx eS1 eA1
  field_simp
  ring

/-- At fixed x, the derivative of the reduced absorption with respect to the inertia parameter r, taken at the Debye limit r = 0, is 2x⁴/(1 + x²)². -/
theorem deriv_reduced_absorption_at_zero_inertia (x : ℝ) (hx : 0 < x) (hne : (1 - 0 * x ^ 2) ^ 2 + x ^ 2 ≠ 0) :
    deriv (fun r ↦ x ^ 2 / ((1 - r * x ^ 2) ^ 2 + x ^ 2)) 0 = 2 * x ^ 4 / (1 + x ^ 2) ^ 2 := by
  have hder : HasDerivAt (fun r ↦ x ^ 2 / ((1 - r * x ^ 2) ^ 2 + x ^ 2)) _ 0 :=
    (hasDerivAt_const _ (x ^ 2)).fun_div (((((hasDerivAt_id' _).mul_const (x ^ 2)).const_sub 1).fun_pow 2).add_const (x ^ 2)) (by positivity)
  rw [hder.deriv]
  ring

/-- The value p(K²), multiplied by 4x²/(a²ε∞²), equals (a/(2x) + A1·x/S1)² + A1²/S1; the other terms on the right-hand side cancel. -/
theorem extinction_quadratic_at_plateau_decomposition (x r a A1 S1 e1 e2 : ℝ) (hx : 0 < x) (hr : 0 < r) (ha : 0 < a) (hne : S1 ≠ 0)
    (hne1 : S1 ^ 2 ≠ 0) (eA1 : A1 = 1 - r * x ^ 2) (eS1 : S1 = A1 ^ 2 + x ^ 2)
    (ee1 : e1 = 1 + a * A1 / S1) (ee2 : e2 = a * x / S1) :
    a ^ 2 / (4 * x ^ 2) + e1 - e2 ^ 2 * x ^ 2 / a ^ 2 = (a / (2 * x) + A1 * x / S1) ^ 2 + A1 ^ 2 / S1 + 1 - 1 + (x ^ 4 / S1 ^ 2 - e2 ^ 2 * x ^ 2 / a ^ 2) := by
  subst ee2 ee1 eS1 eA1
  field_simp
  ring

end RocardAbsorptionInAFluidOf
